import Mathlib

/-!
# Throughput of interleaved flash dies on a shared bus

A controller writes identical operations of d bytes to k flash dies over one bus. Each operation holds the bus and its die for transfer time x, then only the die for program time p; a busy die accepts no data. Round-robin scheduling has period q = max(kx, x + p) and sustained throughput kd/q. This is kd/(x + p) when die-limited, and d/x when the bus is saturated (k ≥ 1 + p/x).

In job_time_remainder, the last operation falls in round m on die j, both counted from 0. In saturated_rate_from_raw_bus_rate, y is the raw bus rate and q is instead the command and address time, so the transfer time is q + d/y. In finite_job_rate_ratio, m is the number of operations and y is the remainder, job time minus mq/k. All variables are positive reals.
-/

open Real

namespace ThroughputOfInterleavedFlashDiesOn

/-- For a job of N = mk + j + 1 operations, the job time mq + jx + x + p minus the proportional part Nq/k equals the remainder x + p − q/k − j(q/k − x). -/
theorem job_time_remainder (x p q k m j : ℝ) (hx : 0 < x) (hp : 0 < p) (hq : 0 < q) (hk : 0 < k) (hm : 0 < m)
    (hj : 0 < j) :
    m * q + j * x + x + p - (m * k + j + 1) * q / k = x + p - q / k - j * (q / k - x) := by
  field_simp
  ring

/-- With raw bus rate y and command and address time q, the saturated rate d/(q + d/y) equals y/(1 + yq/d). -/
theorem saturated_rate_from_raw_bus_rate (d y q : ℝ) (hd : 0 < d) (hy : 0 < y) (hq : 0 < q) :
    d / (q + d / y) = y / (1 + y * q / d) := by
  field_simp
  ring

/-- The logarithmic derivative of the die-limited throughput R = kd/(x + p) with respect to the transfer time is ∂ln R/∂ln x = −1/(1 + p/x). -/
theorem die_limited_sensitivity_to_transfer_time (x p d k : ℝ) (hx : 0 < x) (hp : 0 < p) (hd : 0 < d) (hk : 0 < k) :
    x * deriv (fun x ↦ log (k * d / (x + p))) x = (-1) / (1 + p / x) := by
  have hder : HasDerivAt (fun x ↦ log (k * d / (x + p))) _ x :=
    ((hasDerivAt_const _ (k * d)).fun_div ((hasDerivAt_id' _).add_const p) (by positivity)).log (by positivity)
  rw [hder.deriv]
  field_simp
  ring

/-- The logarithmic derivative of the die-limited throughput R = kd/(x + p) with respect to the program time is ∂ln R/∂ln p = −(1 − 1/(1 + p/x)). -/
theorem die_limited_sensitivity_to_program_time (x p d k : ℝ) (hx : 0 < x) (hp : 0 < p) (hd : 0 < d) (hk : 0 < k) :
    p * deriv (fun p ↦ log (k * d / (x + p))) p = -(1 - 1 / (1 + p / x)) := by
  have hder : HasDerivAt (fun p ↦ log (k * d / (x + p))) _ p :=
    ((hasDerivAt_const _ (k * d)).fun_div ((hasDerivAt_id' _).const_add x) (by positivity)).log (by positivity)
  rw [hder.deriv]
  field_simp
  ring

/-- The logarithmic derivative of the saturated throughput R = d/x with respect to the transfer time is ∂ln R/∂ln x = −1. -/
theorem saturated_sensitivity_to_transfer_time (x d : ℝ) (hx : 0 < x) (hd : 0 < d) :
    x * deriv (fun x ↦ log (d / x)) x = -1 := by
  have hder : HasDerivAt (fun x ↦ log (d / x)) _ x :=
    ((hasDerivAt_const _ d).fun_div (hasDerivAt_id' _) (by positivity)).log (by positivity)
  rw [hder.deriv]
  field_simp
  ring

/-- For a job of m operations that takes the time mq/k + y, the mean rate divided by the sustained throughput kd/q equals m/(m + ky/q). -/
theorem finite_job_rate_ratio (d y q k m : ℝ) (hd : 0 < d) (hy : 0 < y) (hq : 0 < q) (hk : 0 < k) (hm : 0 < m) :
    m * d / (m * q / k + y) / (k * d / q) = m / (m + k * y / q) := by
  field_simp

end ThroughputOfInterleavedFlashDiesOn
